import Mathlib

/-!
# Algebra of the mode I crack field in an orthotropic crystal

A straight mode I crack with traction-free faces lies along x₁ in an orthotropic, linear elastic crystal under plane strain. The compliances b11, b12, b22 and b66 are defined by ε₁₁ = b11 σ₁₁ + b12 σ₂₂, ε₂₂ = b12 σ₁₁ + b22 σ₂₂ and γ₁₂ = 2ε₁₂ = b66 σ₁₂.

The stress function is built from functions F(x₁ + μx₂), where μ is a root of P(μ) = b11 μ⁴ + (2 b12 + b66) μ² + b22. Each contributes pF′ to the displacement u₁ and qF′ to u₂, with p = b11 μ² + b12 and q = b12 μ + b22/μ. Near the tip, two distinct roots μ₁ and μ₂ carry stress terms with amplitudes A₁ and A₂.

In the theorems m stands for μ, and m1 and m2 for μ₁ and μ₂. The roots of the crack problem are not real; the identities are proved for positive real numbers in their place, and the first also takes b12 as positive.
-/

open Real

namespace AlgebraOfTheModeICrack

/-- With the displacement coefficients p = b11 m² + b12 and q = b12 m + b22/m, the shear strain mismatch m p + q + b66 m equals P(m)/m. -/
theorem shear_strain_mismatch_eq_characteristic_polynomial_div (m b11 b12 b22 b66 : ℝ) (hm : 0 < m) (hb11 : 0 < b11) (hb12 : 0 < b12) (hb22 : 0 < b22)
    (hb66 : 0 < b66) :
    m * (b11 * m ^ 2 + b12) + b12 * m + b22 / m + b66 * m = (b11 * m ^ 4 + (2 * b12 + b66) * m ^ 2 + b22) / m := by
  field_simp
  ring

/-- For the amplitudes A₁ = −m2/(m1 − m2) and A₂ = m1/(m1 − m2), given in units of their sum, A₁/m1 + A₂/m2 equals (m1 + m2)/(m1 m2). -/
theorem sum_amplitude_div_root_eq_sum_div_product (m1 m2 : ℝ) (hm1 : 0 < m1) (hm2 : 0 < m2) (hne : m1 - m2 ≠ 0) :
    (-m2) / (m1 - m2) / m1 + m1 / (m1 - m2) / m2 = (m1 + m2) / (m1 * m2) := by
  field_simp
  ring

end AlgebraOfTheModeICrack
